import Mathlib

/-!
# Contrast and selectivity between two surfaces losing an inhibitor at different rates

Two surfaces, A and B, start fully blocked by an inhibitor, which is removed irreversibly with first-order rate constants k on A and r·k on B (physically 0 < r < 1). After time t the blocked fractions are θ_A = exp(−kt) and θ_B = exp(−rkt). The contrast θ_B−θ_A peaks at kt* = ln(1/r)/(1−r), the integral of 1/(r+(1−r)v) over an auxiliary variable v from 0 to 1.

In the relative-contrast theorem, x is an offset from kt*, and g(x) = (exp(−rx)−r·exp(−x))/(1−r) is the contrast at kt*+x divided by its peak value.

A subsequent deposition cycle gives deposits m_A and m_B proportional to the free fractions 1−θ_A and 1−θ_B, with the same constant. The selectivity is (m_A−m_B)/(m_A+m_B). In the selectivity theorems, x is the reduced exposure kt and z is the deposit ratio m_B/m_A.
-/

open Real

namespace ContrastAndSelectivityBetweenTwoSurfaces

/-- For v > 0, r > 0, r ≠ 1 and r + (1−r)v ≠ 0, the derivative of ln(r + (1−r)v)/(1−r) with respect to v is 1/(r + (1−r)v), the integrand in the integral for the optimum reduced exposure. -/
theorem antiderivative_of_optimum_exposure_integrand (v r : ℝ) (hv : 0 < v) (hr : 0 < r) (hne : 1 - r ≠ 0) (hne1 : r + (1 - r) * v ≠ 0) :
    deriv (fun v ↦ log (r + (1 - r) * v) / (1 - r)) v = 1 / (r + (1 - r) * v) := by
  have hder : HasDerivAt (fun v ↦ log (r + (1 - r) * v) / (1 - r)) _ v :=
    ((((hasDerivAt_id' _).const_mul (1 - r)).const_add r).log hne1).div_const (1 - r)
  rw [hder.deriv]
  field_simp

/-- For x > 0, r > 0 and r ≠ 1, the relative contrasts at offsets x above and below the optimum differ by g(x) − g(−x) = 2(r·sinh x − sinh(rx))/(1−r). -/
theorem relative_contrast_asymmetry_eq_sinh_form (x r : ℝ) (hx : 0 < x) (hr : 0 < r) (hne : 1 - r ≠ 0) :
    (exp ((-r) * x) - r * exp (-x)) / (1 - r) - (exp (r * x) - r * exp x) / (1 - r) = 2 * (r * sinh x - sinh (r * x)) / (1 - r) := by
  simp only [Real.sinh_eq, Real.cosh_eq, Real.tanh_eq_sinh_div_cosh]
  field_simp
  ring

/-- For reduced exposure x > 0, r > 0 and nonzero denominators, the selectivity (θ_B − θ_A)/(2 − θ_A − θ_B) equals (1 − m_B/m_A)/(1 + m_B/m_A), where m_B/m_A = (1 − exp(−rx))/(1 − exp(−x)). -/
theorem selectivity_in_terms_of_deposit_ratio (x r : ℝ) (hx : 0 < x) (hr : 0 < r) (hne : 2 - exp (-x) - exp ((-r) * x) ≠ 0)
    (hne1 : 1 + (1 - exp ((-r) * x)) / (1 - exp (-x)) ≠ 0) (hne2 : 1 - exp (-x) ≠ 0) :
    (exp ((-r) * x) - exp (-x)) / (2 - exp (-x) - exp ((-r) * x)) = (1 - (1 - exp ((-r) * x)) / (1 - exp (-x))) / (1 + (1 - exp ((-r) * x)) / (1 - exp (-x))) := by
  field_simp
  ring

/-- For a positive deposit ratio z, the derivative of the selectivity (1 − z)/(1 + z) with respect to z is −2/(1 + z)². -/
theorem derivative_of_selectivity_wrt_deposit_ratio (z : ℝ) (hz : 0 < z) :
    deriv (fun z ↦ (1 - z) / (1 + z)) z = (-2) / (1 + z) ^ 2 := by
  have hder : HasDerivAt (fun z ↦ (1 - z) / (1 + z)) _ z :=
    ((hasDerivAt_id' _).const_sub 1).fun_div ((hasDerivAt_id' _).const_add 1) (by positivity)
  rw [hder.deriv]
  ring

end ContrastAndSelectivityBetweenTwoSurfaces
